import Mathlib

/-!
# Rotational Raman shifts and line spacing of ¹⁶O₂ as a rigid rotor

A diatomic molecule in a Σ state is modelled as a rigid rotor with no spin-dependent energy terms. Its level with rotational quantum number N has energy hcB·N(N+1), where h is Planck's constant, c the speed of light and B the rotational constant as a wavenumber. A rotational Raman Stokes line belongs to a transition N → N+2, and its wavenumber shift is the energy difference divided by hc. In the X ³Σg⁻ state of ¹⁶O₂, whose nuclei have spin zero, exchange symmetry allows only odd N, so successive initial levels differ by 2. These facts are premises; the theorems prove the algebra that follows. The variable k stands for the initial quantum number N, taken as an arbitrary real number. Thus k(k+1) is the initial energy in units of hcB, and shifts and spacings are in units of B.
-/

open Real

namespace RotationalRamanShiftsAndLineSpacing

/-- In units of B, the rigid-rotor Stokes shift for the transition k → k+2, namely (k+2)(k+3) − k(k+1), equals 4k + 6. -/
theorem stokes_shift_eq_four_k_add_six (k : ℝ) :
    (k + 2) * (k + 3) - k * (k + 1) = 4 * k + 6 := by
  ring

/-- In units of B, the rigid-rotor Stokes shift for k+2 → k+4 exceeds that for k → k+2 by 8, whatever the value of k. -/
theorem stokes_spacing_of_alternate_levels_eq_eight (k : ℝ) :
    (k + 4) * (k + 5) - (k + 2) * (k + 3) - ((k + 2) * (k + 3) - k * (k + 1)) = 8 := by
  ring

end RotationalRamanShiftsAndLineSpacing
